import Mathlib

/-!
# Screened dipole coupling and band centroid of a diluted Si–H monolayer

Point dipoles normal to a surface occupy a planar lattice. Each site independently carries Si–H with probability cc, otherwise Si–D. Every site has electronic polarizability aes; Si–H sites also have a stretch of frequency ω₀ and vibrational polarizability avs (Gaussian units).

The bare coupling at wavevector k is us = U(k) = Σⱼ cos(k·rⱼ)/rⱼ³, summed over the other sites at relative positions rⱼ. The screened coupling is V(k) = us/(1 + aes·us). Its value at k = 0 is vgs, and its Brillouin-zone average is vss, which is negative in a polarizable layer.

Mean-field theory gives ω²/ω₀² = 1 + cc·avs·vgs. For the random mixture, the absorption-weighted mean of ω²/ω₀² (the centroid) is 1 + cc·avs·vgs + (1 − cc)·avs·vss. These expressions are taken as given.
-/

open Real

namespace ScreenedDipoleCouplingAndBandCentroid

/-- For positive aes and us, the screened coupling us/(1 + aes·us) equals the bare coupling us minus aes·us²/(1 + aes·us). -/
theorem screened_coupling_eq_bare_minus_screening_term (aes us : ℝ) (haes : 0 < aes) (hus : 0 < us) :
    us / (1 + aes * us) = us - aes * us ^ 2 / (1 + aes * us) := by
  field_simp
  ring

/-- For positive aes and us, the derivative of the screened coupling with respect to the electronic polarizability aes, at fixed us, is minus the square of the screened coupling. -/
theorem screened_coupling_deriv_polarizability_eq_neg_square (aes us : ℝ) (haes : 0 < aes) (hus : 0 < us) :
    deriv (fun aes ↦ us / (1 + aes * us)) aes = -(us / (1 + aes * us)) ^ 2 := by
  have hder : HasDerivAt (fun aes ↦ us / (1 + aes * us)) _ aes :=
    (hasDerivAt_const _ us).fun_div (((hasDerivAt_id' _).mul_const us).const_add 1) (by positivity)
  rw [hder.deriv]
  field_simp
  ring

/-- The centroid expression equals the mean-field expression with avs replaced by avs·(1 − vss/vgs)/(1 + avs·vss) and ω₀² multiplied by 1 + avs·vss. This algebraic identity is stated for positive avs, cc and vgs and for positive vss, the sign opposite to that in the layer. -/
theorem centroid_eq_rescaled_mean_field_form_of_positive_parameters (avs cc vgs vss : ℝ) (havs : 0 < avs) (hcc : 0 < cc) (hvgs : 0 < vgs) (hvss : 0 < vss) :
    (1 + avs * vss) * (1 + cc * vgs * avs * (1 - vss / vgs) / (1 + avs * vss)) = 1 + cc * avs * vgs + (1 - cc) * avs * vss := by
  field_simp
  ring

end ScreenedDipoleCouplingAndBandCentroid
